import Mathlib

/-!
# Forward recovery of a p-i-n diode under a current ramp, with and without recombination

A p-i-n diode is driven forward by the current aa·t (time t, ramp rate aa). Its middle region (length Ww, initial resistance Rr) stays neutral and stores excess hole and electron charges ±Q, initially zero. The carriers are spread uniformly, drift with constant mobilities whose sum is m, and do not leave through the opposite end. There is no displacement current. The region's conductance is G = 1/Rr + m·Q/Ww², and its voltage is V = aa·t/G.

Without recombination Q = aa·t²/2, and V peaks at tp = Ww·√(2/(m·aa·Rr)) with height Vp = aa·Rr·tp/2. The scaled time is s = t/tp, and v0 is V/Vp without recombination.

With a constant carrier lifetime tu, Qt is the stored charge Q, lam = tp/tu, and y = lam·s = t/tu. Then gl is the scaled conductance Rr·G, and V/Vp = 2s/gl.
-/

open Real

namespace ForwardRecoveryOfAPI

/-- Without recombination, the scaled voltage v0 = 2s/(1 + s²) equals 1 − (1 − s)²/(1 + s²). -/
theorem scaled_voltage_eq_one_sub_square_term (s v0 : ℝ) (hs : 0 < s) (ev0 : v0 = 2 * s / (1 + s ^ 2)) :
    v0 = 1 - (1 - s) ^ 2 / (1 + s ^ 2) := by
  subst ev0
  field_simp
  ring

/-- The stored charge Qt = aa·tu²·(t/tu − 1 + exp(−t/tu)) satisfies the charge balance dQt/dt + Qt/tu = aa·t for t > 0. -/
theorem stored_charge_satisfies_balance_with_recombination (t aa tu Qt : ℝ) (ht : 0 < t) (haa : 0 < aa) (htu : 0 < tu)
    (eQt : Qt = aa * tu ^ 2 * (t / tu - 1 + exp ((-t) / tu))) :
    deriv (fun t ↦ aa * tu ^ 2 * (t / tu - 1 + exp ((-t) / tu))) t + Qt / tu = aa * t := by
  subst eQt
  have hder : HasDerivAt (fun t ↦ aa * tu ^ 2 * (t / tu - 1 + exp ((-t) / tu))) _ t :=
    ((((hasDerivAt_id' _).div_const tu).sub_const 1).fun_add ((hasDerivAt_id' _).fun_neg.div_const tu).exp).const_mul (aa * tu ^ 2)
  rw [hder.deriv]
  field_simp
  ring

/-- For the scaled conductance gl = 1 + 2(lam·s − 1 + exp(−lam·s))/lam², the expression s·dgl/ds − gl, whose vanishing is the condition for a voltage peak, equals 2(1 − (1 + lam·s)·exp(−lam·s))/lam² − 1. -/
theorem peak_condition_expression_closed_form (s lam gl : ℝ) (hs : 0 < s) (hlam : 0 < lam)
    (egl : gl = 1 + 2 * (lam * s - 1 + exp ((-lam) * s)) / lam ^ 2) :
    s * deriv (fun s ↦ 1 + 2 * (lam * s - 1 + exp ((-lam) * s)) / lam ^ 2) s - gl = 2 * (1 - (1 + lam * s) * exp ((-lam) * s)) / lam ^ 2 - 1 := by
  subst egl
  have hder : HasDerivAt (fun s ↦ 1 + 2 * (lam * s - 1 + exp ((-lam) * s)) / lam ^ 2) _ s :=
    ((((((hasDerivAt_id' _).const_mul lam).sub_const 1).fun_add ((hasDerivAt_id' _).const_mul (-lam)).exp).const_mul 2).div_const (lam ^ 2)).const_add 1
  rw [hder.deriv]
  ring

/-- For y > 0, the function 1 − (1 + y)·exp(−y) that appears in the peak condition has the derivative y·exp(−y) with respect to y. -/
theorem deriv_of_peak_condition_function (y : ℝ) (hy : 0 < y) :
    deriv (fun y ↦ 1 - (1 + y) * exp (-y)) y = y * exp (-y) := by
  have hder : HasDerivAt (fun y ↦ 1 - (1 + y) * exp (-y)) _ y :=
    (((hasDerivAt_id' _).const_add 1).fun_mul (hasDerivAt_id' _).fun_neg.exp).const_sub 1
  rw [hder.deriv]
  ring

/-- With recombination, 2 divided by the slope dgl/ds of the scaled conductance equals lam/(1 − exp(−lam·s)), provided both denominators are nonzero. -/
theorem two_div_conductance_slope_closed_form (s lam : ℝ) (hs : 0 < s) (hlam : 0 < lam)
    (hne : deriv (fun s ↦ 1 + 2 * (lam * s - 1 + exp ((-lam) * s)) / lam ^ 2) s ≠ 0)
    (hne1 : 1 - exp ((-lam) * s) ≠ 0) :
    2 / deriv (fun s ↦ 1 + 2 * (lam * s - 1 + exp ((-lam) * s)) / lam ^ 2) s = lam / (1 - exp ((-lam) * s)) := by
  have hder : HasDerivAt (fun s ↦ 1 + 2 * (lam * s - 1 + exp ((-lam) * s)) / lam ^ 2) _ s :=
    ((((((hasDerivAt_id' _).const_mul lam).sub_const 1).fun_add ((hasDerivAt_id' _).const_mul (-lam)).exp).const_mul 2).div_const (lam ^ 2)).const_add 1
  rw [hder.deriv]
  field_simp
  ring

/-- With the stored charge taken as aa·tu·(t − tu), that is, with its exponential term dropped, the voltage equals V∞/(1 + (tu/t)·(a_c/aa − 1)), provided the denominators are nonzero. Here V∞ stands for Ww²/(m·tu) and a_c for the ramp rate Ww²/(m·Rr·tu²). -/
theorem late_time_voltage_in_terms_of_critical_ramp_rate (t aa Rr Ww m tu : ℝ) (ht : 0 < t) (haa : 0 < aa) (hRr : 0 < Rr) (hWw : 0 < Ww)
    (hm : 0 < m) (htu : 0 < tu) (hne : 1 / Rr + m * aa * tu * (t - tu) / Ww ^ 2 ≠ 0)
    (hne1 : 1 + tu / t * (Ww ^ 2 / (m * Rr * tu ^ 2 * aa) - 1) ≠ 0) :
    aa * t / (1 / Rr + m * aa * tu * (t - tu) / Ww ^ 2) = Ww ^ 2 / (m * tu) / (1 + tu / t * (Ww ^ 2 / (m * Rr * tu ^ 2 * aa) - 1)) := by
  field_simp
  ring

end ForwardRecoveryOfAPI
